import Mathlib

/-!
# The vector potential of a flux line and the phase of a charged particle in a box

In the Aharonov–Bohm setting, a particle of charge qq is held in a box outside a line of magnetic flux Fl along the z axis; hb is the reduced Planck constant ħ. The particle has transverse coordinates (x, y), and the box's position is given by an interior point with transverse coordinates (X, Y). Outside the flux line, the vector potential is chosen with components Ax = −Fl·y/(2π(x² + y²)) and Ay = Fl·x/(2π(x² + y²)).

With arctan(y/x) the polar angle, define χ(x, y) = Fl·arctan(y/x)/(2π). The particle's ground state is the zero-flux ground state multiplied by exp(iΛ), where Λ = (qq/hb)·[χ(x, y) − χ(X, Y)]. The derivatives of Λ with respect to the box position enter the Berry connection. The coordinates x, y, X, Y and the quantities Fl, qq, hb are taken to be positive.
-/

open Real

namespace TheVectorPotentialOfAFlux

/-- In the first quadrant, the derivative of χ = Fl·arctan(y/x)/(2π) with respect to x, at fixed y, equals the component Ax of the flux line's vector potential. -/
theorem deriv_chi_x_eq_vector_potential_x (x y Fl Ax : ℝ) (hx : 0 < x) (hy : 0 < y) (hFl : 0 < Fl)
    (eAx : Ax = (-Fl) * y / (2 * π * (x ^ 2 + y ^ 2))) :
    deriv (fun x ↦ Fl * arctan (y / x) / (2 * π)) x = Ax := by
  subst eAx
  have hder : HasDerivAt (fun x ↦ Fl * arctan (y / x) / (2 * π)) _ x :=
    (((hasDerivAt_const _ y).fun_div (hasDerivAt_id' _) (by positivity)).arctan.const_mul Fl).div_const (2 * π)
  rw [hder.deriv]
  field_simp
  ring

/-- In the first quadrant, the derivative of χ = Fl·arctan(y/x)/(2π) with respect to y, at fixed x, equals the component Ay of the flux line's vector potential. -/
theorem deriv_chi_y_eq_vector_potential_y (x y Fl Ay : ℝ) (hx : 0 < x) (hy : 0 < y) (hFl : 0 < Fl)
    (eAy : Ay = Fl * x / (2 * π * (x ^ 2 + y ^ 2))) :
    deriv (fun y ↦ Fl * arctan (y / x) / (2 * π)) y = Ay := by
  subst eAy
  have hder : HasDerivAt (fun y ↦ Fl * arctan (y / x) / (2 * π)) _ y :=
    (((hasDerivAt_id' _).div_const x).arctan.const_mul Fl).div_const (2 * π)
  rw [hder.deriv]
  field_simp

/-- The derivative of the phase Λ with respect to the box coordinate X, at fixed Y and fixed particle position, equals −qq/hb times the x component of the vector potential at the box position (X, Y). -/
theorem deriv_phase_box_x_eq_neg_charge_mul_potential_x_div_hbar (x y X Y Fl qq hb : ℝ) (hx : 0 < x) (hy : 0 < y) (hX : 0 < X) (hY : 0 < Y) (hFl : 0 < Fl)
    (hqq : 0 < qq) (hhb : 0 < hb) :
    deriv (fun X ↦ qq * Fl * (arctan (y / x) - arctan (Y / X)) / (2 * π * hb)) X = (-qq) * ((-Fl) * Y / (2 * π * (X ^ 2 + Y ^ 2))) / hb := by
  have hder : HasDerivAt (fun X ↦ qq * Fl * (arctan (y / x) - arctan (Y / X)) / (2 * π * hb)) _ X :=
    ((((hasDerivAt_const _ Y).fun_div (hasDerivAt_id' _) (by positivity)).arctan.const_sub (arctan (y / x))).const_mul (qq * Fl)).div_const (2 * π * hb)
  rw [hder.deriv]
  field_simp
  ring

/-- The derivative of the phase Λ with respect to the box coordinate Y, at fixed X and fixed particle position, equals −qq/hb times the y component of the vector potential at the box position (X, Y). -/
theorem deriv_phase_box_y_eq_neg_charge_mul_potential_y_div_hbar (x y X Y Fl qq hb : ℝ) (hx : 0 < x) (hy : 0 < y) (hX : 0 < X) (hY : 0 < Y) (hFl : 0 < Fl)
    (hqq : 0 < qq) (hhb : 0 < hb) :
    deriv (fun Y ↦ qq * Fl * (arctan (y / x) - arctan (Y / X)) / (2 * π * hb)) Y = (-qq) * (Fl * X / (2 * π * (X ^ 2 + Y ^ 2))) / hb := by
  have hder : HasDerivAt (fun Y ↦ qq * Fl * (arctan (y / x) - arctan (Y / X)) / (2 * π * hb)) _ Y :=
    ((((hasDerivAt_id' _).div_const X).arctan.const_sub (arctan (y / x))).const_mul (qq * Fl)).div_const (2 * π * hb)
  rw [hder.deriv]
  field_simp

end TheVectorPotentialOfAFlux
